import Mathlib

/-!
# Elastic moduli from the energy and strain of a coherent spherical nucleus

A spherical crystallite grows coherently in unbounded glass; both are isotropic and linearly elastic, with small strains. K is the crystallite's bulk modulus, G the glass's shear modulus, M = 4G/3, and v the stress-free volume strain of crystallisation. At total volume strain θ, the elastic energy per crystallite volume is K(θ − v)²/2 + 2Gθ²/3. At equilibrium, ws is this energy, th0 the total volume strain and es the crystallite's elastic volume strain.

Conversely, from data v, W (this energy) and y (the elastic volume strain), one infers the bulk modulus KK, the shear modulus GG and their shear-to-bulk ratio QQ. The independent standard errors of W, v, y are a, b, d respectively, propagated to first order.

Forming a crystallite of radius R costs 4πR²·gam − 4πR³·g/3, with interface energy gam and driving force g per volume.
-/

open Real

namespace ElasticModuliFromTheEnergyAnd

/-- The equilibrium total volume strain Kv/(K + M) minus the free strain v equals the crystallite's elastic volume strain −Mv/(K + M). -/
theorem elastic_strain_eq_total_minus_free_strain (K G v M es th0 : ℝ) (hK : 0 < K) (hG : 0 < G) (eM : M = 4 * G / 3)
    (ees : es = (-M) * v / (K + M)) (eth0 : th0 = K * v / (K + M)) :
    th0 - v = es := by
  subst eth0 ees eM
  field_simp
  ring

/-- At the total volume strain Kv/(K + M), the elastic energies of crystallite and glass add up to KMv²/(2(K + M)) per unit crystallite volume. -/
theorem elastic_energy_at_equilibrium_strain (K G v M th0 ws : ℝ) (hK : 0 < K) (hG : 0 < G) (eM : M = 4 * G / 3)
    (eth0 : th0 = K * v / (K + M)) (ews : ws = K * M * v ^ 2 / (2 * (K + M))) :
    K * (th0 - v) ^ 2 / 2 + 2 * G * th0 ^ 2 / 3 = ws := by
  subst ews eth0 eM
  field_simp
  ring

/-- The crystallite's bulk modulus is recovered from the equilibrium elastic energy, the free strain and the elastic strain as K = −2·ws/(v·es), provided v·es ≠ 0. -/
theorem bulk_modulus_from_energy_and_strains (K G v M es ws : ℝ) (hK : 0 < K) (hG : 0 < G) (hne : v * es ≠ 0) (eM : M = 4 * G / 3)
    (ees : es = (-M) * v / (K + M)) (ews : ws = K * M * v ^ 2 / (2 * (K + M))) :
    (-2) * ws / (v * es) = K := by
  subst ews ees eM
  grind

/-- The glass's shear modulus is recovered from the equilibrium elastic energy, the free strain and the elastic strain as G = 3·ws/(2v(v + es)), provided v(v + es) ≠ 0. -/
theorem shear_modulus_from_energy_and_strains (K G v M es ws : ℝ) (hK : 0 < K) (hG : 0 < G) (hne : 2 * v * (v + es) ≠ 0)
    (eM : M = 4 * G / 3) (ees : es = (-M) * v / (K + M))
    (ews : ws = K * M * v ^ 2 / (2 * (K + M))) :
    3 * ws / (2 * v * (v + es)) = G := by
  subst ews ees eM
  grind

/-- For positive elastic energy W and elastic strain y, the ratio of the inferred shear modulus to the inferred bulk modulus is −3y/(4(v + y)), in which W has cancelled. -/
theorem modulus_ratio_independent_of_energy (v W y GG KK QQ : ℝ) (hW : 0 < W) (hy : 0 < y) (hne : 2 * v * (v + y) ≠ 0)
    (hne1 : v * y ≠ 0) (hne2 : 4 * (v + y) ≠ 0) (hne3 : KK ≠ 0)
    (eGG : GG = 3 * W / (2 * v * (v + y))) (eKK : KK = (-2) * W / (v * y))
    (eQQ : QQ = (-3) * y / (4 * (v + y))) :
    GG / KK = QQ := by
  subst eQQ eKK eGG
  grind

/-- For the inferred bulk modulus −2W/(vy), the squared relative error from first-order propagation of independent errors is the sum of the squared relative errors of W, v and y. -/
theorem bulk_modulus_relative_error_squared (v W y a b d KK : ℝ) (hW : 0 < W) (hy : 0 < y) (ha : 0 < a) (hb : 0 < b) (hd : 0 < d)
    (hne : v * y ≠ 0) (hne1 : KK ^ 2 ≠ 0) (hne2 : v ≠ 0) (eKK : KK = (-2) * W / (v * y)) :
    ((deriv (fun W ↦ (-2) * W / (v * y)) W * a) ^ 2 + (deriv (fun v ↦ (-2) * W / (v * y)) v * b) ^ 2 + (deriv (fun y ↦ (-2) * W / (v * y)) y * d) ^ 2) / KK ^ 2 = (a / W) ^ 2 + (b / v) ^ 2 + (d / y) ^ 2 := by
  subst eKK
  have hder1 : HasDerivAt (fun W ↦ (-2) * W / (v * y)) _ W :=
    ((hasDerivAt_id' _).const_mul (-2)).div_const (v * y)
  have hder2 : HasDerivAt (fun v ↦ (-2) * W / (v * y)) _ v :=
    (hasDerivAt_const _ ((-2) * W)).fun_div ((hasDerivAt_id' _).mul_const y) hne
  have hder3 : HasDerivAt (fun y ↦ (-2) * W / (v * y)) _ y :=
    (hasDerivAt_const _ ((-2) * W)).fun_div ((hasDerivAt_id' _).const_mul v) hne
  rw [hder1.deriv, hder2.deriv, hder3.deriv]
  field_simp
  ring

/-- For the shear-to-bulk ratio −3y/(4(v + y)), the squared relative error from first-order propagation of the independent errors b of v and d of y is ((v·d/y)² + b²)/(v + y)². -/
theorem modulus_ratio_relative_error_squared (v y b d QQ : ℝ) (hy : 0 < y) (hb : 0 < b) (hd : 0 < d) (hne : 4 * (v + y) ≠ 0)
    (hne1 : QQ ^ 2 ≠ 0) (hne2 : (v + y) ^ 2 ≠ 0) (eQQ : QQ = (-3) * y / (4 * (v + y))) :
    ((deriv (fun v ↦ (-3) * y / (4 * (v + y))) v * b) ^ 2 + (deriv (fun y ↦ (-3) * y / (4 * (v + y))) y * d) ^ 2) / QQ ^ 2 = ((v * d / y) ^ 2 + b ^ 2) / (v + y) ^ 2 := by
  subst eQQ
  have hder1 : HasDerivAt (fun v ↦ (-3) * y / (4 * (v + y))) _ v :=
    (hasDerivAt_const _ ((-3) * y)).fun_div (((hasDerivAt_id' _).add_const y).const_mul 4) hne
  have hder2 : HasDerivAt (fun y ↦ (-3) * y / (4 * (v + y))) _ y :=
    ((hasDerivAt_id' _).const_mul (-3)).fun_div (((hasDerivAt_id' _).const_add v).const_mul 4) hne
  rw [hder1.deriv, hder2.deriv]
  field_simp
  ring

/-- For positive interface energy and driving force, the work of forming a crystallite of the critical radius 2·gam/g equals 16π·gam³/(3g²). -/
theorem work_of_formation_at_critical_radius (gam g : ℝ) (hgam : 0 < gam) (hg : 0 < g) :
    4 * π * (2 * gam / g) ^ 2 * gam - 4 * π * (2 * gam / g) ^ 3 * g / 3 = 16 * π * gam ^ 3 / (3 * g ^ 2) := by
  field_simp
  ring

end ElasticModuliFromTheEnergyAnd
